# A linear-in-time bound on the coherence error from bath truncation

Suppose a simulation of an electron spin leaves out one unpolarised nuclear spin ½ because its coupling A S_z I_z, with A > 0 in angular frequency units, is tiny. If that nucleus interacts with nothing else and starts uncorrelated with the rest, it multiplies the free-decay signal by cos(At/2). At t = π/A the true signal is zero, whatever the truncated simulation says. Even a small coupling can therefore spoil the result if the evolution is long enough. For pure dephasing by a finite bath under ideal π pulses, the bound below gives a time up to which the error stays within a chosen tolerance.

## Error of the coherence under a pulse sequence

Set ħ = 1. The bath evolves under a Hermitian H0 or H1, depending on the state of the central spin. Instantaneous π pulses separate intervals of durations τ₁, …, τₘ ≥ 0 and exchange the two Hamiltonians. Let V be the bath evolution that starts under H0 and W the one that starts under H1. If the central spin starts uncorrelated with a bath in the state ρ, the coherence between the two branches that evolve with V and W, relative to its initial value, is, apart from a phase set by the central spin's own precession and by the pulse axes,

L = Tr(ρ V†W).

Let K0 and K1 be the truncated Hamiltonians, also Hermitian, and let primes mark the quantities computed from them. With T = τ₁ + … + τₘ and the operator norm, the claim is

|L − L′| ≤ T (‖H0 − K0‖ + ‖H1 − K1‖).

**One propagator.** Write U_H(t) = exp(−iHt) and G(s) = U_H(−s) U_K(s). The product rule gives

G′(s) = U_H(−s) i(H − K) U_K(s).

The outer factors are unitary, so this derivative has norm ‖H − K‖. Since G(0) = 1, the mean value inequality gives ‖G(t) − 1‖ ≤ |t| ‖H − K‖. But G(t) − 1 = U_H(−t)(U_K(t) − U_H(t)), and therefore

‖U_H(t) − U_K(t)‖ ≤ |t| ‖H − K‖.

**Products.** From

ab − a′b′ = (a − a′)b + a′(b − b′)

with b and a′ unitary, it follows that ‖ab − a′b′‖ ≤ ‖a − a′‖ + ‖b − b′‖.

**All intervals.** Let l be a list of durations and put one more interval τ in front of it. Because the pulse exchanges the Hamiltonians,

V(τ, l) = W(l) U_H0(τ),  W(τ, l) = V(l) U_H1(τ).

The two previous estimates give

‖V(τ, l) − V′(τ, l)‖ ≤ ‖W(l) − W′(l)‖ + τ‖H0 − K0‖,
‖W(τ, l) − W′(τ, l)‖ ≤ ‖V(l) − V′(l)‖ + τ‖H1 − K1‖.

Each branch inherits the error of the other, but their sum obeys a closed recursion. It starts at zero for the empty list, where V = W = 1, so

‖V − V′‖ + ‖W − W′‖ ≤ T (‖H0 − K0‖ + ‖H1 − K1‖).

**The trace.** Diagonalise ρ = U diag(dᵢ) U†, with dᵢ ≥ 0 and Σᵢ dᵢ = 1. For any matrix X put Y = U†XU. Then Tr(ρX) = Σᵢ dᵢ Yᵢᵢ, and |Yᵢᵢ| ≤ ‖Y eᵢ‖ ≤ ‖Y‖ = ‖X‖ for the unit vector eᵢ. Hence |Tr(ρX)| ≤ ‖X‖.

**Combination.** Take X = V†W − V′†W′. The product estimate gives ‖X‖ ≤ ‖V − V′‖ + ‖W − W′‖, and the claim follows.

## Dropping weakly coupled nuclei

Take an electron spin ½ with hyperfine terms A_k S_z I_k^z to nuclei of spin ½, and drop a set D of nuclei that do not interact with the retained ones. The neglected operators are ±½ Σ_{k∈D} A_k I_k^z, each of norm ¼ Σ_{k∈D} |A_k|. The error is at most

(T/2) Σ_{k∈D} |A_k|.

For Σ_{k∈D} |A_k| = 2π × 1 kHz and T = 10 μs this is about 0.03. Terms acting only among the dropped nuclei can stay in K0 and K1, since they cancel between V′† and W′. If a coupling B between dropped and retained nuclei is neglected too, it enters both branches and adds at most 2T‖B‖. The bound takes no account of refocusing, so an echo may be much less sensitive than it suggests.

The same argument bounds the error of an observable O evolved under a single Hamiltonian:

|Tr(ρ U_H(t)† O U_H(t)) − Tr(ρ U_K(t)† O U_K(t))| ≤ 2|t| ‖O‖ ‖H − K‖.

## Propagators in a C*-algebra

The estimates on evolutions need neither a basis nor a trace. They are therefore stated for a complete complex C*-algebra `A`, whose elements stand for bath operators. Bounded operators on a Hilbert space are an example; unbounded Hamiltonians are not elements of such an algebra.

In Lean 4 with Mathlib:

```lean
import Mathlib

open Complex
open scoped Matrix.Norms.L2Operator ComplexOrder

namespace BathTruncation

noncomputable section

section Propagators

variable {A : Type*} [NormedRing A] [StarRing A] [CStarRing A] [NormedAlgebra ℂ A]
  [StarModule ℂ A] [CompleteSpace A]
```

The definition fixes the sign and sets ħ = 1, so Hamiltonians are in angular frequency units.

```lean
/-- The propagator `exp(-i t H)` of a Hamiltonian `H` over the time `t`, with `ħ = 1`. -/
def propagator (H : A) (t : ℝ) : A := NormedSpace.exp ((-(I * (t : ℂ))) • H)
```

Here `star` is the adjoint, and `IsSelfAdjoint` is the condition H† = H. Taking the adjoint reverses the time.

```lean
omit [CompleteSpace A] in
/-- The adjoint of the propagator of a self-adjoint Hamiltonian is the propagator for the
reversed time. -/
theorem star_propagator {H : A} (hH : IsSelfAdjoint H) (t : ℝ) :
    star (propagator H t) = propagator H (-t) := by
  unfold propagator
  rw [NormedSpace.star_exp, star_smul, hH.star_eq]
  congr 2
  simp
```

For unitarity, `key` multiplies the propagators for s and −s. Their exponents commute and add to zero.

```lean
/-- The propagator of a self-adjoint Hamiltonian is unitary. -/
theorem propagator_mem_unitary {H : A} (hH : IsSelfAdjoint H) (t : ℝ) :
    propagator H t ∈ unitary A := by
  let : NormedAlgebra ℚ A := NormedAlgebra.restrictScalars ℚ ℂ A
  have key : ∀ s : ℝ, propagator H s * propagator H (-s) = 1 := by
    intro s
    unfold propagator
    rw [← NormedSpace.exp_add_of_commute (((Commute.refl H).smul_left _).smul_right _),
      ← add_smul]
    simp [NormedSpace.exp_zero]
  refine Unitary.mem_iff.mpr ⟨?_, ?_⟩
  · rw [star_propagator hH]
    simpa using key (-t)
  · rw [star_propagator hH]
    exact key t
```

The next proof is the argument with G(s). `hd1` and `hd2` differentiate the two factors, `hd` combines them by the product rule, and `hb` bounds the derivative by ‖H − K‖. The mean value inequality is `hm`; the last rewriting removes the unitary factor U_H(−t). The time may have either sign.

```lean
/-- Two self-adjoint Hamiltonians `H` and `K` have propagators that differ after the time `t`
by at most `|t| ‖H - K‖`. -/
theorem norm_propagator_sub_le {H K : A} (hH : IsSelfAdjoint H) (hK : IsSelfAdjoint K)
    (t : ℝ) : ‖propagator H t - propagator K t‖ ≤ |t| * ‖H - K‖ := by
  have e : ∀ (G : A) (c : ℂ) (u : ℝ), (c * (u : ℂ)) • G = u • (c • G) := by
    intro G c u
    rw [← Complex.coe_smul, smul_smul, mul_comm]
  have hd1 : ∀ s : ℝ, HasDerivAt (fun u : ℝ => propagator H (-u))
      (propagator H (-s) * (I • H)) s := by
    intro s
    simp only [propagator, Complex.ofReal_neg, mul_neg, neg_neg, e]
    exact hasDerivAt_exp_smul_const (I • H) s
  have hd2 : ∀ s : ℝ, HasDerivAt (fun u : ℝ => propagator K u)
      (((-I) • K) * propagator K s) s := by
    intro s
    simp only [propagator, ← neg_mul, e]
    exact hasDerivAt_exp_smul_const' ((-I) • K) s
  -- in the interaction picture only the difference of the Hamiltonians drives the evolution
  have hd : ∀ s : ℝ, HasDerivAt (fun u : ℝ => propagator H (-u) * propagator K u)
      (propagator H (-s) * (I • (H - K)) * propagator K s) s := by
    intro s
    refine ((hd1 s).fun_mul (hd2 s)).congr_deriv ?_
    rw [smul_sub, neg_smul]
    noncomm_ring
  have hb : ∀ s : ℝ,
      ‖propagator H (-s) * (I • (H - K)) * propagator K s‖ ≤ ‖H - K‖ := by
    intro s
    rw [CStarRing.norm_mul_mem_unitary _ (propagator_mem_unitary hK s),
      CStarRing.norm_mem_unitary_mul _ (propagator_mem_unitary hH (-s)), norm_smul,
      Complex.norm_I, one_mul]
  have hm := Convex.norm_image_sub_le_of_norm_hasDerivWithin_le
    (fun s _ => (hd s).hasDerivWithinAt) (fun s _ => hb s) convex_univ
    (Set.mem_univ (0 : ℝ)) (Set.mem_univ t)
  have h0 : propagator H (-0) * propagator K 0 = 1 := by
    simp [propagator, NormedSpace.exp_zero]
  have h1 : propagator H (-t) * propagator H t = 1 := by
    rw [← star_propagator hH]
    exact (Unitary.mem_iff.mp (propagator_mem_unitary hH t)).1
  rw [h0, ← h1, ← mul_sub,
    CStarRing.norm_mem_unitary_mul _ (propagator_mem_unitary hH (-t)), sub_zero,
    Real.norm_eq_abs, norm_sub_rev] at hm
  linarith
```

The product estimate asks for unitarity only of `b` and `a'`, the two factors that remain beside a difference.

```lean
omit [NormedAlgebra ℂ A] [StarModule ℂ A] [CompleteSpace A] in
/-- Errors add in a product: `a b` and `a' b'` differ by at most `‖a - a'‖ + ‖b - b'‖` when
`b` and `a'` are unitary. -/
theorem norm_mul_sub_mul_le {a a' b b' : A} (hb : b ∈ unitary A) (ha' : a' ∈ unitary A) :
    ‖a * b - a' * b'‖ ≤ ‖a - a'‖ + ‖b - b'‖ := by
  have e : a * b - a' * b' = (a - a') * b + a' * (b - b') := by noncomm_ring
  rw [e]
  refine (norm_add_le _ _).trans (le_of_eq ?_)
  rw [CStarRing.norm_mul_mem_unitary _ hb, CStarRing.norm_mem_unitary_mul _ ha']
```

## Pulse sequences as lists of durations

A sequence is a list of real numbers, and each step of the recursion exchanges the Hamiltonians. Later evolution stands on the left. The exchange after the last interval has no effect, because the empty list gives 1. The pulses themselves take no time and have no errors.

```lean
/-- Bath evolution through successive free intervals of the listed durations. It starts under
the first Hamiltonian, and the two Hamiltonians are exchanged after each interval. -/
def pulsedEvolution : A → A → List ℝ → A
  | _, _, [] => 1
  | H0, H1, τ :: l => pulsedEvolution H1 H0 l * propagator H0 τ
```

Unitarity follows by induction, with the Hamiltonians left general because they change places at each step.

```lean
/-- The pulsed bath evolution under self-adjoint Hamiltonians is unitary. -/
theorem pulsedEvolution_mem_unitary {H0 H1 : A} (h0 : IsSelfAdjoint H0)
    (h1 : IsSelfAdjoint H1) (l : List ℝ) : pulsedEvolution H0 H1 l ∈ unitary A := by
  induction l generalizing H0 H1 with
  | nil => exact one_mem _
  | cons τ l ih => exact mul_mem (ih h1 h0) (propagator_mem_unitary h0 τ)
```

The following theorem bounds the sum of both branch errors. In the induction step, `a` and `b` are the product estimates for the two branches, `c` and `d` are the propagator estimates for the first interval, and `linarith` adds them to the induction hypothesis. Non-negative durations turn |τ| into τ.

```lean
/-- For self-adjoint Hamiltonians and non-negative durations, the errors of the two conditional
bath evolutions add up to at most the total time times `‖H0 - K0‖ + ‖H1 - K1‖`. -/
theorem pulsedEvolution_error {H0 H1 K0 K1 : A} (h0 : IsSelfAdjoint H0)
    (h1 : IsSelfAdjoint H1) (k0 : IsSelfAdjoint K0) (k1 : IsSelfAdjoint K1)
    (l : List ℝ) (hl : ∀ τ ∈ l, 0 ≤ τ) :
    ‖pulsedEvolution H0 H1 l - pulsedEvolution K0 K1 l‖
      + ‖pulsedEvolution H1 H0 l - pulsedEvolution K1 K0 l‖
      ≤ l.sum * (‖H0 - K0‖ + ‖H1 - K1‖) := by
  induction l with
  | nil => simp [pulsedEvolution]
  | cons τ l ih =>
    have hτ : 0 ≤ τ := hl τ (by simp)
    have ih' := ih (fun s hs => hl s (by simp [hs]))
    -- in each interval one branch evolves under H0 and the other under H1
    have a := norm_mul_sub_mul_le (a := pulsedEvolution H1 H0 l) (b' := propagator K0 τ)
      (propagator_mem_unitary h0 τ) (pulsedEvolution_mem_unitary k1 k0 l)
    have b := norm_mul_sub_mul_le (a := pulsedEvolution H0 H1 l) (b' := propagator K1 τ)
      (propagator_mem_unitary h1 τ) (pulsedEvolution_mem_unitary k0 k1 l)
    have c := norm_propagator_sub_le h0 k0 τ
    have d := norm_propagator_sub_le h1 k1 τ
    rw [abs_of_nonneg hτ] at c d
    simp only [pulsedEvolution, List.sum_cons]
    linarith

end Propagators
```

## Coherence of a spin in a finite bath

Now the operators are complex matrices indexed by a finite basis `n` of the bath, and ‖·‖ is the operator norm belonging to the Euclidean length of vectors. The full and truncated Hamiltonians act on the same space, so a dropped spin remains as a factor on which its removed couplings no longer act. Pure dephasing is built into the definition: the central spin appears only through the choice between `H0` and `H1`, and processes that flip it between pulses are absent.

```lean
variable {n : Type*} [Fintype n] [DecidableEq n]

/-- Coherence `Tr(ρ V† W)` of a central spin after a pulse sequence, where `V` and `W` are the
bath evolutions that start under `H0` and under `H1`. -/
def coherence (ρ H0 H1 : Matrix n n ℂ) (l : List ℝ) : ℂ :=
  Matrix.trace (ρ * (star (pulsedEvolution H0 H1 l) * pulsedEvolution H1 H0 l))
```

The state is described by `ρ.PosSemidef` and `ρ.trace = 1`; it need not be thermal or commute with any Hamiltonian. The proof diagonalises it, with `hsum` for the normalisation of the populations, `hentry` for |Yᵢᵢ| ≤ ‖X‖ and `ht` for the trace in the eigenbasis.

```lean
/-- In a state `ρ`, positive semidefinite with trace one, the expectation value of any matrix
`X` is bounded by the operator norm of `X`. -/
theorem norm_trace_mul_le {ρ : Matrix n n ℂ} (hρ : ρ.PosSemidef) (htr : ρ.trace = 1)
    (X : Matrix n n ℂ) : ‖Matrix.trace (ρ * X)‖ ≤ ‖X‖ := by
  -- populations d and eigenvectors U of the state
  obtain ⟨U, hU, d, hd, hs⟩ : ∃ U ∈ unitary (Matrix n n ℂ), ∃ d : n → ℝ,
      (∀ i, 0 ≤ d i) ∧ ρ = U * Matrix.diagonal (fun i => (d i : ℂ)) * star U := by
    refine ⟨_, hρ.isHermitian.eigenvectorUnitary.2, hρ.isHermitian.eigenvalues,
      hρ.eigenvalues_nonneg, ?_⟩
    have h := hρ.isHermitian.spectral_theorem
    rw [Unitary.conjStarAlgAut_apply] at h
    exact h
  have hsum : ∑ i, d i = 1 := by
    rw [hs, Matrix.trace_mul_comm, ← mul_assoc, (Unitary.mem_iff.mp hU).1, one_mul,
      Matrix.trace_diagonal] at htr
    exact_mod_cast htr
  have hY : ‖star U * X * U‖ = ‖X‖ := by
    rw [CStarRing.norm_mul_mem_unitary _ hU,
      CStarRing.norm_mem_unitary_mul _ (Unitary.star_mem hU)]
  have hentry : ∀ i, ‖(star U * X * U) i i‖ ≤ ‖X‖ := by
    intro i
    rw [← hY]
    generalize star U * X * U = Y
    have h1 := Matrix.l2_opNorm_mulVec Y (WithLp.toLp 2 (Pi.single i (1 : ℂ)))
    have h2 := PiLp.norm_apply_le (WithLp.toLp 2 (Y.mulVec (Pi.single i (1 : ℂ)))) i
    have h3 : ‖(WithLp.toLp 2 (Pi.single i (1 : ℂ)) : EuclideanSpace ℂ n)‖ = 1 := by
      simp
    have h4 : (Y.mulVec (Pi.single i (1 : ℂ))) i = Y i i := by simp
    rw [h3, mul_one] at h1
    rw [← h4]
    exact h2.trans h1
  have ht : Matrix.trace (ρ * X) = ∑ i, (d i : ℂ) * (star U * X * U) i i := by
    have e : ρ * X = U * (Matrix.diagonal (fun i => (d i : ℂ)) * (star U * X)) := by
      rw [hs]
      simp only [mul_assoc]
    rw [e, Matrix.trace_mul_comm, mul_assoc]
    simp only [Matrix.trace, Matrix.diag_apply, Matrix.diagonal_mul]
  rw [ht, ← one_mul ‖X‖, ← hsum, Finset.sum_mul]
  refine norm_sum_le_of_le _ fun i _ => ?_
  rw [norm_mul, Complex.norm_real, Real.norm_of_nonneg (hd i)]
  exact mul_le_mul_of_nonneg_left (hentry i) (hd i)
```

The main theorem says that, for one state ρ, four Hermitian matrices and non-negative durations, the two coherences differ in modulus by at most `l.sum`, the total free evolution time, times the sum of ‖H0 − K0‖ and ‖H1 − K1‖. Its proof applies the trace bound, the product estimate and the bound on both branches, in that order.

```lean
/-- Bath truncation bound: for Hermitian Hamiltonians, a bath state `ρ` and non-negative
durations, replacing `H0, H1` by `K0, K1` changes the coherence by at most the total time times
`‖H0 - K0‖ + ‖H1 - K1‖`. -/
theorem coherence_truncation {ρ H0 H1 K0 K1 : Matrix n n ℂ} (hρ : ρ.PosSemidef)
    (htr : ρ.trace = 1) (h0 : H0.IsHermitian) (h1 : H1.IsHermitian)
    (k0 : K0.IsHermitian) (k1 : K1.IsHermitian) (l : List ℝ) (hl : ∀ τ ∈ l, 0 ≤ τ) :
    ‖coherence ρ H0 H1 l - coherence ρ K0 K1 l‖
      ≤ l.sum * (‖H0 - K0‖ + ‖H1 - K1‖) := by
  unfold coherence
  rw [← Matrix.trace_sub, ← mul_sub]
  refine (norm_trace_mul_le hρ htr _).trans ?_
  refine (norm_mul_sub_mul_le (pulsedEvolution_mem_unitary h1 h0 l)
    (Unitary.star_mem (pulsedEvolution_mem_unitary k0 k1 l))).trans ?_
  rw [← star_sub, norm_star]
  exact pulsedEvolution_error h0 h1 k0 k1 l hl
```

## Free decay and the Hahn echo

A single interval contains no pulse. The theorem for free decay writes the exponentials out, and its step `e` identifies the explicit trace with `coherence` for the list `[t]`.

```lean
/-- Free induction decay: for Hermitian Hamiltonians, a bath state `ρ` and `t ≥ 0`, truncation
changes `Tr(ρ exp(i H0 t) exp(-i H1 t))` by at most `t (‖H0 - K0‖ + ‖H1 - K1‖)`. -/
theorem free_decay_truncation {ρ H0 H1 K0 K1 : Matrix n n ℂ} (hρ : ρ.PosSemidef)
    (htr : ρ.trace = 1) (h0 : H0.IsHermitian) (h1 : H1.IsHermitian)
    (k0 : K0.IsHermitian) (k1 : K1.IsHermitian) {t : ℝ} (ht : 0 ≤ t) :
    ‖Matrix.trace (ρ * (NormedSpace.exp ((I * (t : ℂ)) • H0)
          * NormedSpace.exp ((-(I * (t : ℂ))) • H1)))
      - Matrix.trace (ρ * (NormedSpace.exp ((I * (t : ℂ)) • K0)
          * NormedSpace.exp ((-(I * (t : ℂ))) • K1)))‖
      ≤ t * (‖H0 - K0‖ + ‖H1 - K1‖) := by
  have e : ∀ G0 G1 : Matrix n n ℂ, G0.IsHermitian → coherence ρ G0 G1 [t]
      = Matrix.trace (ρ * (NormedSpace.exp ((I * (t : ℂ)) • G0)
          * NormedSpace.exp ((-(I * (t : ℂ))) • G1))) := by
    intro G0 G1 g0
    simp only [coherence, pulsedEvolution, one_mul]
    rw [star_propagator g0]
    simp only [propagator, Complex.ofReal_neg, mul_neg, neg_neg]
  rw [← e H0 H1 h0, ← e K0 K1 k0]
  simpa using coherence_truncation hρ htr h0 h1 k0 k1 [t] (by simpa using ht)
```

Two equal intervals give the Hahn echo. The last theorem is an identity that displays the order of the four propagators and needs no hypothesis on the matrices. With `l = [τ, τ]` and τ ≥ 0, the main theorem bounds the truncation error of this signal by 2τ(‖H0 − K0‖ + ‖H1 − K1‖), under its assumptions on the state and the Hamiltonians.

```lean
/-- For two equal intervals `τ` the coherence is the Hahn echo signal `Tr(ρ U0† U1† U0 U1)`,
with `U0` and `U1` the propagators of `H0` and `H1` over the time `τ`. -/
theorem coherence_hahn_echo (ρ H0 H1 : Matrix n n ℂ) (τ : ℝ) :
    coherence ρ H0 H1 [τ, τ]
      = Matrix.trace (ρ * (star (propagator H0 τ) * star (propagator H1 τ)
          * (propagator H0 τ * propagator H1 τ))) := by
  simp only [coherence, pulsedEvolution, one_mul, star_mul]

end

end BathTruncation
```

```lean
#print axioms BathTruncation.coherence_truncation
#print axioms BathTruncation.free_decay_truncation
#print axioms BathTruncation.coherence_hahn_echo
```

```
'BathTruncation.coherence_truncation' depends on axioms: [propext, Classical.choice, Quot.sound]
'BathTruncation.free_decay_truncation' depends on axioms: [propext, Classical.choice, Quot.sound]
'BathTruncation.coherence_hahn_echo' depends on axioms: [propext, Classical.choice, Quot.sound]
```
